import Mathlib

/-!
# Bandwidth of a voltage-driven p-i-n phase shifter

A forward-biased p-i-n phase shifter is driven by an ideal voltage source Vs through a total series resistance Rs. Its state is the excess hole charge Q in the undoped, neutral intrinsic region, which recombines with constant lifetime tau. Q0 is the elementary charge times the intrinsic carrier density times the region's volume, and VT is the thermal voltage k_B·T/e. Boltzmann statistics give the junction voltage 2·VT·log(1 + Q/Q0), with the natural logarithm. The charge therefore changes at the rate (Vs − 2·VT·log(1 + Q/Q0))/Rs − Q/tau. The static differential resistance of the junction, rd, is tau times the derivative of the junction voltage with respect to Q. For small signals, the low-frequency charge per volt of source voltage is tau/(Rs + rd), and the 3 dB bandwidth is (1 + rd/Rs)/(2π·tau).
-/

open Real

namespace BandwidthOfAVoltageDrivenP

/-- For the logarithmic junction law, the lifetime times the slope of junction voltage against stored charge is 2·VT·tau/(Q + Q0). This is the differential resistance of the junction. -/
theorem differential_resistance_of_junction (Q Q0 VT tau : ℝ) (hQ : 0 < Q) (hQ0 : 0 < Q0) (hVT : 0 < VT) (htau : 0 < tau) :
    tau * deriv (fun Q ↦ 2 * VT * log (1 + Q / Q0)) Q = 2 * VT * tau / (Q + Q0) := by
  have hder : HasDerivAt (fun Q ↦ 2 * VT * log (1 + Q / Q0)) _ Q :=
    ((((hasDerivAt_id' _).div_const Q0).const_add 1).log (by positivity)).const_mul (2 * VT)
  rw [hder.deriv]
  field_simp
  ring

/-- At fixed source voltage, the derivative of the net charging rate with respect to stored charge, taken with a minus sign, is (1 + rd/Rs)/tau with rd = 2·VT·tau/(Q + Q0). -/
theorem charge_relaxation_rate_under_voltage_drive (Q Q0 VT tau Rs Vs : ℝ) (hQ : 0 < Q) (hQ0 : 0 < Q0) (hVT : 0 < VT) (htau : 0 < tau)
    (hRs : 0 < Rs) (hVs : 0 < Vs) :
    -deriv (fun Q ↦ (Vs - 2 * VT * log (1 + Q / Q0)) / Rs - Q / tau) Q = (1 + 2 * VT * tau / ((Q + Q0) * Rs)) / tau := by
  have hder : HasDerivAt (fun Q ↦ (Vs - 2 * VT * log (1 + Q / Q0)) / Rs - Q / tau) _ Q :=
    (((((((hasDerivAt_id' _).div_const Q0).const_add 1).log (by positivity)).const_mul (2 * VT)).const_sub Vs).div_const Rs).fun_sub ((hasDerivAt_id' _).div_const tau)
  rw [hder.deriv]
  field_simp
  ring

/-- The product of low-frequency charge per volt and 3 dB bandwidth equals 1/(2π·Rs). -/
theorem charge_per_volt_times_bandwidth (tau Rs rd : ℝ) (htau : 0 < tau) (hRs : 0 < Rs) (hrd : 0 < rd) :
    tau / (Rs + rd) * (1 + rd / Rs) / (2 * π * tau) = 1 / (2 * π * Rs) := by
  field_simp

/-- With the diode's differential resistance inserted, the voltage-drive bandwidth is the sum of 1/(2π·tau) and VT/(π·Rs·(Q + Q0)). -/
theorem bandwidth_as_lifetime_term_plus_charge_term (Q Q0 VT tau Rs : ℝ) (hQ : 0 < Q) (hQ0 : 0 < Q0) (hVT : 0 < VT) (htau : 0 < tau)
    (hRs : 0 < Rs) :
    (1 + 2 * VT * tau / ((Q + Q0) * Rs)) / (2 * π * tau) = 1 / (2 * π * tau) + VT / (π * Rs * (Q + Q0)) := by
  field_simp

end BandwidthOfAVoltageDrivenP
